import Mathlib

/-!
# Focus response and double exposure of a pinhole-like via

A pinhole-like via is imaged in a scalar, aberration-free model. At focus setting zz, with best focus ww and axial scale kk (an inverse length), the dimensionless defocus is X = kk·(zz − ww). The normalised central intensity is f = (sin X/X)². The via opens at a fixed threshold, so its opening dose E obeys ln(E/E₀) = g(X) = −2 ln(sin X/X) in the central lobe, where E₀ is the best-focus value. gp denotes g′(X) = 2(1/X − cot X). To lowest order g = X²/3; this parabola gives first estimates from readings at settings −t, 0 and t.

In a double exposure the doses add, with weights (1 ± bb)/2 at defocus x ± a. Here bb is the dose imbalance, a is kk times half the focus separation, and x is kk times the wafer's height error.
-/

open Real

namespace FocusResponseAndDoubleExposureOf

/-- For X > 0 with sin X ≠ 0, the central intensity f = (sin X/X)² satisfies −f′/f = 2(1/X − cot X). -/
theorem neg_log_derivative_of_central_intensity (X f gp : ℝ) (hX : 0 < X) (hne : sin X ≠ 0) (hne1 : f ≠ 0) (ef : f = (sin X) ^ 2 / X ^ 2)
    (egp : gp = 2 * (1 / X - cos X / sin X)) :
    (-deriv (fun X ↦ (sin X) ^ 2 / X ^ 2) X) / f = gp := by
  subst egp ef
  have hder : HasDerivAt (fun X ↦ (sin X) ^ 2 / X ^ 2) _ X :=
    ((hasDerivAt_id' _).sin.fun_pow 2).fun_div ((hasDerivAt_id' _).fun_pow 2) (by positivity)
  rw [hder.deriv]
  field_simp
  ring

/-- In the parabolic approximation, the sum of the log opening doses at settings t and −t minus twice that at 0 equals 2·kk²·t²/3, independent of the best focus ww. -/
theorem second_difference_of_parabolic_log_dose (t kk ww : ℝ) (ht : 0 < t) (hkk : 0 < kk) (hww : 0 < ww) :
    (kk ^ 2 * (t - ww) ^ 2 + kk ^ 2 * ((-t) - ww) ^ 2 - 2 * kk ^ 2 * ww ^ 2) / 3 = 2 * kk ^ 2 * t ^ 2 / 3 := by
  ring

/-- In the parabolic approximation, the log opening dose at −t minus that at t, multiplied by t and divided by twice the second difference 2·kk²·t²/3, equals the best focus ww. -/
theorem best_focus_from_parabolic_differences (t kk ww : ℝ) (ht : 0 < t) (hkk : 0 < kk) (hww : 0 < ww) :
    t * (kk ^ 2 * ((-t) - ww) ^ 2 / 3 - kk ^ 2 * (t - ww) ^ 2 / 3) / (2 * (2 * kk ^ 2 * t ^ 2 / 3)) = ww := by
  field_simp
  ring

/-- For positive kk, zz and ww, and X = kk·(zz − ww) with sin X ≠ 0, the derivative of the log opening dose −2 ln(sin X/X) with respect to the best focus ww is −kk·2(1/X − cot X). -/
theorem log_dose_derivative_in_best_focus (kk zz ww : ℝ) (hkk : 0 < kk) (hzz : 0 < zz) (hww : 0 < ww) (hne : kk * (zz - ww) ≠ 0)
    (hne1 : sin (kk * (zz - ww)) ≠ 0) :
    deriv (fun ww ↦ (-2) * log (sin (kk * (zz - ww)) / (kk * (zz - ww)))) ww = (-kk) * 2 * (1 / (kk * (zz - ww)) - cos (kk * (zz - ww)) / sin (kk * (zz - ww))) := by
  have hder : HasDerivAt (fun ww ↦ (-2) * log (sin (kk * (zz - ww)) / (kk * (zz - ww)))) _ ww :=
    (((((hasDerivAt_id' _).const_sub zz).const_mul kk).sin.fun_div (((hasDerivAt_id' _).const_sub zz).const_mul kk) hne).log (by positivity)).const_mul (-2)
  rw [hder.deriv]
  grind

/-- For positive a and bb, the central dose [(1 + bb)·f(x + a) + (1 − bb)·f(x − a)]/2 of an unbalanced double exposure has slope bb·f′(a) with respect to x at mid-focus, x = 0. -/
theorem mid_focus_slope_of_unbalanced_double_exposure (a bb : ℝ) (ha : 0 < a) (hbb : 0 < bb) (hne : (0 + a) ^ 2 ≠ 0) (hne1 : (0 - a) ^ 2 ≠ 0) :
    deriv (fun x ↦ ((1 + bb) * (sin (x + a)) ^ 2 / (x + a) ^ 2 + (1 - bb) * (sin (x - a)) ^ 2 / (x - a) ^ 2) / 2) 0 = bb * deriv (fun X ↦ (sin X) ^ 2 / X ^ 2) a := by
  have hder1 : HasDerivAt (fun x ↦ ((1 + bb) * (sin (x + a)) ^ 2 / (x + a) ^ 2 + (1 - bb) * (sin (x - a)) ^ 2 / (x - a) ^ 2) / 2) _ 0 :=
    ((((((hasDerivAt_id' _).add_const a).sin.fun_pow 2).const_mul (1 + bb)).fun_div (((hasDerivAt_id' _).add_const a).fun_pow 2) (by positivity)).fun_add (((((hasDerivAt_id' _).sub_const a).sin.fun_pow 2).const_mul (1 - bb)).fun_div (((hasDerivAt_id' _).sub_const a).fun_pow 2) (by positivity))).div_const 2
  have hder2 : HasDerivAt (fun X ↦ (sin X) ^ 2 / X ^ 2) _ a :=
    ((hasDerivAt_id' _).sin.fun_pow 2).fun_div ((hasDerivAt_id' _).fun_pow 2) (by positivity)
  rw [hder1.deriv, hder2.deriv]
  simp
  ring

end FocusResponseAndDoubleExposureOf
